import Mathlib

/-!
# Zero-current potential gradient and mean activity in a z:z salt solution

A salt of z:z type is dissolved at a concentration c that varies along a coordinate y, at uniform temperature and pressure. The ion fluxes relative to the solvent follow linear laws with Onsager symmetry. Their coefficients are Lpp (cation), Lmm (anion) and Lpm (coupling), and Sl = Lpp − 2 Lpm + Lmm. The gradients dμ₊/dy and dμ₋/dy of the ionic chemical potentials are gp and gm, z is the charge number, and fz is F dφ/dy, with the Faraday constant F and the potential φ in the solution. The transport numbers are t₊ = (Lpp − Lpm)/Sl and t₋ = (Lmm − Lpm)/Sl.

For the mean activity a± a model is assumed: ln a± = 2 ln x − A x/(1 + B x), where x = (c/c°)^(1/2), c° = 1 mol/L, and A and B are positive parameters of the activity coefficient.
-/

open Real

namespace ZeroCurrentPotentialGradientAndMean

/-- If F dφ/dy equals −(t₊ dμ₊/dy − t₋ dμ₋/dy)/z, the fluxes of cation and anion are equal, so no current flows. The two sides of the equation are these fluxes with reversed sign. -/
theorem ion_fluxes_equal_of_potential_gradient (Lpp Lpm Lmm gp gm z Sl fz : ℝ) (hLpp : 0 < Lpp) (hLpm : 0 < Lpm) (hLmm : 0 < Lmm)
    (hgp : 0 < gp) (hgm : 0 < gm) (hz : 0 < z) (hne : Sl ≠ 0)
    (eSl : Sl = Lpp - 2 * Lpm + Lmm)
    (efz : fz = (-((Lpp - Lpm) / Sl * gp - (Lmm - Lpm) / Sl * gm)) / z) :
    Lpp * (gp + z * fz) + Lpm * (gm - z * fz) = Lpm * (gp + z * fz) + Lmm * (gm - z * fz) := by
  subst efz eSl
  grind

/-- In the model, the derivative of ln a± with respect to x is 2/x − A/(1 + B x)². -/
theorem deriv_log_mean_activity (x A B : ℝ) (hx : 0 < x) (hA : 0 < A) (hB : 0 < B) :
    deriv (fun x ↦ 2 * log x - A * x / (1 + B * x)) x = 2 / x - A / (1 + B * x) ^ 2 := by
  have hder : HasDerivAt (fun x ↦ 2 * log x - A * x / (1 + B * x)) _ x :=
    (((hasDerivAt_id' _).log (by positivity)).const_mul 2).fun_sub (((hasDerivAt_id' _).const_mul A).fun_div (((hasDerivAt_id' _).const_mul B).const_add 1) (by positivity))
  rw [hder.deriv]
  ring

/-- The function 2x − (A/B²)[ln(1 + B x) + 1/(1 + B x)] is an antiderivative of x times the derivative of ln a± with respect to x. -/
theorem antiderivative_of_x_mul_deriv_log_mean_activity (x A B : ℝ) (hx : 0 < x) (hA : 0 < A) (hB : 0 < B) :
    deriv (fun x ↦ 2 * x - A / B ^ 2 * (log (1 + B * x) + 1 / (1 + B * x))) x = x * deriv (fun x ↦ 2 * log x - A * x / (1 + B * x)) x := by
  have hder1 : HasDerivAt (fun x ↦ 2 * x - A / B ^ 2 * (log (1 + B * x) + 1 / (1 + B * x))) _ x :=
    ((hasDerivAt_id' _).const_mul 2).fun_sub ((((((hasDerivAt_id' _).const_mul B).const_add 1).log (by positivity)).fun_add ((hasDerivAt_const _ 1).fun_div (((hasDerivAt_id' _).const_mul B).const_add 1) (by positivity))).const_mul (A / B ^ 2))
  have hder2 : HasDerivAt (fun x ↦ 2 * log x - A * x / (1 + B * x)) _ x :=
    (((hasDerivAt_id' _).log (by positivity)).const_mul 2).fun_sub (((hasDerivAt_id' _).const_mul A).fun_div (((hasDerivAt_id' _).const_mul B).const_add 1) (by positivity))
  rw [hder1.deriv, hder2.deriv]
  field_simp
  ring

end ZeroCurrentPotentialGradientAndMean
